import Mathlib

/-!
# Diffusion-limited crystal growth in a circular mask opening: point sink and ratio of the flux bounds

A dilute species diffuses steadily, with constant diffusion coefficient Ds, through a gas at rest above an inert plane mask. Its density far away is n. A flat crystal in a circular opening of radius a incorporates it at first order with rate constant k.

Each element of the opening acts as a point sink. A sink removing q molecules per unit time causes the depletion (n minus the local density) q/(2π·Ds·rho) at distance rho from the sink. The inward flux is −Ds times the derivative of this depletion with respect to rho.

Ls = k·a/Ds is the Damköhler number. The mean flux into the crystal lies between the lower bound k·n/(1 + 8·Ls/(3π)) and the upper bound k·n/(1 + π·Ls/4). The form of the depletion and these bounds are taken as given here.
-/

open Real

namespace DiffusionLimitedCrystalGrowthInA

/-- For positive q, Ds and rho, the inward diffusive flux of the depletion q/(2π·Ds·rho), multiplied by the hemisphere area 2π·rho², equals the sink strength q. -/
theorem point_sink_inflow_through_hemisphere_eq_strength (q Ds rho : ℝ) (hq : 0 < q) (hDs : 0 < Ds) (hrho : 0 < rho) :
    (-2) * π * rho ^ 2 * Ds * deriv (fun rho ↦ q / (2 * π * Ds * rho)) rho = q := by
  have hder : HasDerivAt (fun rho ↦ q / (2 * π * Ds * rho)) _ rho :=
    (hasDerivAt_const _ q).fun_div ((hasDerivAt_id' _).const_mul (2 * π * Ds)) (by positivity)
  rw [hder.deriv]
  field_simp
  ring

/-- For Ls > 0, the ratio (1 + 8·Ls/(3π))/(1 + π·Ls/4) of the upper to the lower bound on the mean flux has the derivative (8/(3π) − π/4)/(1 + π·Ls/4)² with respect to the Damköhler number Ls. -/
theorem deriv_of_upper_to_lower_flux_bound_ratio (Ls : ℝ) (hLs : 0 < Ls) :
    deriv (fun Ls ↦ (1 + 8 * Ls / (3 * π)) / (1 + π * Ls / 4)) Ls = (8 / (3 * π) - π / 4) / (1 + π * Ls / 4) ^ 2 := by
  have hder : HasDerivAt (fun Ls ↦ (1 + 8 * Ls / (3 * π)) / (1 + π * Ls / 4)) _ Ls :=
    ((((hasDerivAt_id' _).const_mul 8).div_const (3 * π)).const_add 1).fun_div ((((hasDerivAt_id' _).const_mul π).div_const 4).const_add 1) (by positivity)
  rw [hder.deriv]
  ring

end DiffusionLimitedCrystalGrowthInA
